import Mathlib

/-!
# Migration barrier and activation energy in a bcc metal that softens on cooling

In a model of vacancy diffusion in a bcc metal, the free-energy barrier for a jump is inversely proportional to the static compliance of an atom (displacement per force). Lattice modes soften on cooling: their squared frequencies carry a factor 1 − T₀/T, with T the temperature and T₀ a constant.

If only some modes soften, r is their share of the compliance in the high-temperature limit, and x is T₀/T for these modes. If all modes soften alike, the barrier is Gs·(1 − T₀/T), where Gs is its high-temperature limit. With k the Boltzmann constant, tt = kT, ts = kT₀ and b = 1/(kT). Hs is the constant vacancy formation enthalpy. The prefactor of the diffusion coefficient, including the attempt frequency, is held constant and left out of the exponent.
-/

open Real

namespace MigrationBarrierAndActivationEnergyIn

/-- When only some modes soften, the barrier relative to its high-temperature limit is the reciprocal of the summed relative compliances, 1 − r + r/(1 − x). This equals (1 − x)/(1 − (1 − r)·x). -/
theorem barrier_ratio_with_partial_softening (x r : ℝ) (hx : 0 < x) (hr : 0 < r) (hne : 1 - r + r / (1 - x) ≠ 0) (hne1 : 1 - x ≠ 0)
    (hne2 : 1 - (1 - r) * x ≠ 0) :
    1 / (1 - r + r / (1 - x)) = (1 - x) / (1 - (1 - r) * x) := by
  grind

/-- The derivative of the relative barrier with respect to x, taken at x = 0, is −r. -/
theorem barrier_ratio_slope_at_zero_softening (r : ℝ) (hr : 0 < r) (hne : 1 - r + r / (1 - 0) ≠ 0) :
    deriv (fun x ↦ 1 / (1 - r + r / (1 - x))) 0 = -r := by
  have hder : HasDerivAt (fun x ↦ 1 / (1 - r + r / (1 - x))) _ 0 :=
    (hasDerivAt_const _ 1).fun_div (((hasDerivAt_const _ r).fun_div ((hasDerivAt_id' _).const_sub 1) (by positivity)).const_add (1 - r)) (by positivity)
  rw [hder.deriv]
  ring

/-- The apparent activation energy, minus the derivative of the diffusion exponent with respect to b, is Hs + Gs − 2·Gs·ts·b. -/
theorem apparent_activation_energy_with_uniform_softening (b Hs Gs ts : ℝ) (hb : 0 < b) (hHs : 0 < Hs) (hGs : 0 < Gs) (hts : 0 < ts) :
    -deriv (fun b ↦ (-b) * (Hs + Gs * (1 - ts * b))) b = Hs + Gs - 2 * Gs * ts * b := by
  have hder : HasDerivAt (fun b ↦ (-b) * (Hs + Gs * (1 - ts * b))) _ b :=
    (hasDerivAt_id' _).fun_neg.fun_mul (((((hasDerivAt_id' _).const_mul ts).const_sub 1).const_mul Gs).const_add Hs)
  rw [hder.deriv]
  ring

/-- The migration enthalpy, obtained from the barrier by subtracting tt times its derivative with respect to tt, is Gs·(1 − 2·ts/tt). -/
theorem migration_enthalpy_with_uniform_softening (Gs ts tt : ℝ) (hGs : 0 < Gs) (hts : 0 < ts) (htt : 0 < tt) :
    Gs * (1 - ts / tt) - tt * deriv (fun tt ↦ Gs * (1 - ts / tt)) tt = Gs * (1 - 2 * ts / tt) := by
  have hder : HasDerivAt (fun tt ↦ Gs * (1 - ts / tt)) _ tt :=
    (((hasDerivAt_const _ ts).fun_div (hasDerivAt_id' _) (by positivity)).const_sub 1).const_mul Gs
  rw [hder.deriv]
  field_simp
  ring

end MigrationBarrierAndActivationEnergyIn
